import Mathlib

/-!
# Free-fall plasma slab: particle balance and electron temperature

A quasineutral plasma slab lies between two absorbing walls. Ions are created at rest and move without collisions; they are modelled as a fluid without ion pressure. Electrons are isothermal with temperature T (in energy units), obey the Boltzmann relation and each ionize at the same frequency ν everywhere.

M is the mean ion velocity at a given position divided by the Bohm speed u_B = √(T/m), with m the ion mass. Between the midplane (M = 0) and the sheath edge (M = 1), the density relative to the midplane is 1/(1 + M²), the ion flux in units of midplane density times u_B is M/(1 + M²), and the distance from the midplane in units of u_B/ν is 2 arctan M − M.

For the temperature, ν is taken proportional to exp(−E_i/T) at fixed pressure, with a constant energy E_i, and t = T/E_i.
-/

open Real

namespace FreeFallPlasmaSlabParticleBalance

/-- The derivative of the scaled distance from the midplane, 2 arctan M − M, with respect to the scaled mean ion velocity M is (1 − M²)/(1 + M²). -/
theorem deriv_scaled_position (M : ℝ) (hM : 0 < M) :
    deriv (fun M ↦ 2 * arctan M - M) M = (1 - M ^ 2) / (1 + M ^ 2) := by
  have hder : HasDerivAt (fun M ↦ 2 * arctan M - M) _ M :=
    ((hasDerivAt_id' _).arctan.const_mul 2).fun_sub (hasDerivAt_id' _)
  rw [hder.deriv]
  field_simp
  ring

/-- The derivative of the scaled ion flux M/(1 + M²) with respect to M equals the derivative of the scaled distance with respect to M, times the relative density 1/(1 + M²). This is the particle balance written with M as the variable. -/
theorem deriv_scaled_flux_eq_deriv_position_mul_density (M : ℝ) (hM : 0 < M) :
    deriv (fun M ↦ M / (1 + M ^ 2)) M = deriv (fun M ↦ 2 * arctan M - M) M / (1 + M ^ 2) := by
  have hder1 : HasDerivAt (fun M ↦ M / (1 + M ^ 2)) _ M :=
    (hasDerivAt_id' _).fun_div (((hasDerivAt_id' _).fun_pow 2).const_add 1) (by positivity)
  have hder2 : HasDerivAt (fun M ↦ 2 * arctan M - M) _ M :=
    ((hasDerivAt_id' _).arctan.const_mul 2).fun_sub (hasDerivAt_id' _)
  rw [hder1.deriv, hder2.deriv]
  field_simp
  ring

/-- The function exp(−1/t)/√t, which is proportional to the ratio of ionization frequency to wall-loss frequency at fixed pressure, gap and ion mass, has the logarithmic derivative 1/t − 1/2 with respect to ln t. -/
theorem log_deriv_ionization_loss_ratio (t : ℝ) (ht : 0 < t) :
    t * deriv (fun t ↦ log (exp ((-1) / t) / √t)) t = 1 / t - 1 / 2 := by
  have hder : HasDerivAt (fun t ↦ log (exp ((-1) / t) / √t)) _ t :=
    (((hasDerivAt_const _ (-1)).fun_div (hasDerivAt_id' _) (by positivity)).exp.fun_div ((hasDerivAt_id' _).sqrt (by positivity)) (by positivity)).log (by positivity)
  rw [hder.deriv]
  field_simp
  rw [Real.sq_sqrt (by positivity)]
  ring

end FreeFallPlasmaSlabParticleBalance
